import Mathlib

/-!
# Mass gain of a spherical powder coated by atomic layer deposition

Solid, separate spheres of constant mass are coated by atomic layer deposition. Every cycle adds the same thickness everywhere, and the film density is uniform. The total film thickness is t, and x = t/R is this thickness in units of the core radius R. For equal spheres, film mass divided by core mass is (ρf/ρc)[(1 + x)³ − 1], with film density ρf and core density ρc. The linear law, which neglects the growth of the surface, gives (ρf/ρc)·3x.

In a powder with two core radii a and b, the number fractions are q and 1 − q, respectively. The number averages of the radius, its square and its cube are M1 = qa + (1 − q)b, M2 = qa² + (1 − q)b² and M3 = qa³ + (1 − q)b³. The common factor 4π/3 cancels in volume ratios.
-/

open Real

namespace MassGainOfASphericalPowder

/-- For equal spheres and x > 0, the mass gain exceeds the linear law by the relative amount x + x²/3. -/
theorem relative_excess_over_linear_law (x : ℝ) (hx : 0 < x) :
    ((1 + x) ^ 3 - 1) / (3 * x) - 1 = x + x ^ 2 / 3 := by
  field_simp
  ring

/-- For a powder with two core radii, coated to the same thickness t, the mean film volume divided by the mean core volume equals (3t·M2 + 3t²·M1 + t³)/M3, provided M3 ≠ 0. -/
theorem two_radii_film_to_core_volume_ratio_in_moments (a b t q : ℝ) (ha : 0 < a) (hb : 0 < b) (ht : 0 < t) (hq : 0 < q)
    (hne : q * a ^ 3 + (1 - q) * b ^ 3 ≠ 0) :
    (q * ((a + t) ^ 3 - a ^ 3) + (1 - q) * ((b + t) ^ 3 - b ^ 3)) / (q * a ^ 3 + (1 - q) * b ^ 3) = (3 * t * (q * a ^ 2 + (1 - q) * b ^ 2) + 3 * t ^ 2 * (q * a + (1 - q) * b) + t ^ 3) / (q * a ^ 3 + (1 - q) * b ^ 3) := by
  ring

/-- For a powder with two core radii a and b, the difference M1·M3 − M2² equals q(1 − q)ab(a − b)². -/
theorem two_radii_moment_difference_identity (a b q : ℝ) (ha : 0 < a) (hb : 0 < b) (hq : 0 < q) :
    (q * a + (1 - q) * b) * (q * a ^ 3 + (1 - q) * b ^ 3) - (q * a ^ 2 + (1 - q) * b ^ 2) ^ 2 = q * (1 - q) * a * b * (a - b) ^ 2 := by
  ring

end MassGainOfASphericalPowder
